import Mathlib

/-!
# Rigid and stiff trimer: metric determinants and the Fixman potential

Three classical point masses ma, mb, mc form a trimer with central mass mb, bond angle x and total mass mt. The bond lengths b₁, b₂ are fixed either by constraints (rigid model) or by infinitely stiff springs. The ratio of the rigid to the stiff canonical angle density is proportional to √DH. Here DH is the determinant of the matrix H of mass-weighted products of bond-length gradients, with diagonal elements 1/ma + 1/mb, 1/mb + 1/mc and off-diagonal element cos x/mb. L2 is λ² = ma·mc/((ma + mb)(mb + mc)).

In the centre-of-mass frame, the kinetic energy of the two bond vectors has the mass matrix μ₁₁ = ma(mb + mc)/mt, μ₂₂ = mc(ma + mb)/mt, μ₁₂ = −ma·mc/mt; muP is μ₁₁μ₂₂ and muQ is μ₁₂². These expressions are taken as premises. The Fixman potential, added to the rigid model to recover the stiff distribution, is (k_BT/2)·ln(1 − L2·cos²x).
-/

open Real

namespace RigidAndStiffTrimerMetricDeterminants

/-- The determinant μ₁₁μ₂₂ − μ₁₂² of the mass matrix of the bond vectors equals the product of the three masses divided by the total mass. -/
theorem bond_mass_matrix_det_eq_mass_product_div_total_mass (ma mb mc mt muP muQ : ℝ) (hma : 0 < ma) (hmb : 0 < mb) (hmc : 0 < mc)
    (emt : mt = ma + mb + mc) (emuP : muP = ma * (mb + mc) * mc * (ma + mb) / mt ^ 2)
    (emuQ : muQ = (ma * mc / mt) ^ 2) :
    muP - muQ = ma * mb * mc / mt := by
  subst emuQ emuP emt
  field_simp
  ring

/-- The Fixman potential in units of k_BT, ½ ln(1 − λ²cos²x), has the derivative λ² sin x cos x/(1 − λ²cos²x) with respect to the bond angle x, where the denominator is nonzero. -/
theorem fixman_potential_deriv_bond_angle (ma mb mc x L2 : ℝ) (hma : 0 < ma) (hmb : 0 < mb) (hmc : 0 < mc)
    (hne : 1 - L2 * (cos x) ^ 2 ≠ 0) (eL2 : L2 = ma * mc / ((ma + mb) * (mb + mc))) :
    deriv (fun x ↦ log (1 - ma * mc / ((ma + mb) * (mb + mc)) * (cos x) ^ 2) / 2) x = L2 * sin x * cos x / (1 - L2 * (cos x) ^ 2) := by
  subst eL2
  have hder : HasDerivAt (fun x ↦ log (1 - ma * mc / ((ma + mb) * (mb + mc)) * (cos x) ^ 2) / 2) _ x :=
    (((((hasDerivAt_id' _).cos.fun_pow 2).const_mul (ma * mc / ((ma + mb) * (mb + mc)))).const_sub 1).log (by positivity)).div_const 2
  rw [hder.deriv]
  ring

end RigidAndStiffTrimerMetricDeterminants
